import Mathlib

/-!
# Two identities for the decay rates of hydrogen in a buried p-GaN stripe

A buried Mg-doped GaN stripe of width w loses hydrogen through its side walls, both perfect sinks. Mobile hydrogen diffuses laterally with diffusivity D, without drift, and is trapped by Mg of density N_A; K_d is the dissociation constant of the Mg–H complex. The anneal is isothermal, the parameters are uniform and hydrogen is dilute.

In the theorems, a = π²D/w² is the loss rate without traps, r is the release rate of a complex, and bt = N_A/K_d, so that bt·r is the capture rate per mobile atom. All three are positive. For profiles proportional to sin(πx/w), with x the lateral coordinate, the amplitudes C of mobile and B of trapped hydrogen obey

dC/dt = −(a + bt·r)C + rB,
dB/dt = bt·r·C − rB.

Solutions proportional to exp(−λt) require λ² − Sλ + ar = 0, where S = a + r(1 + bt).
-/

open Real

namespace TwoIdentitiesForTheDecayRates

/-- The discriminant S² − 4ar of the quadratic for the decay rates equals (a + bt·r − r)² + 4·bt·r². -/
theorem decay_rate_discriminant_eq_sum_of_squares (a r bt S : ℝ) (ha : 0 < a) (hr : 0 < r) (hbt : 0 < bt) (eS : S = a + r * (1 + bt)) :
    S ^ 2 - 4 * a * r = (a + bt * r - r) ^ 2 + 4 * bt * r ^ 2 := by
  subst eS
  ring

/-- When λ equals the release rate r, the quadratic λ² − Sλ + ar for the decay rates has the value −bt·r². -/
theorem decay_rate_quadratic_value_at_release_rate (a r bt S : ℝ) (ha : 0 < a) (hr : 0 < r) (hbt : 0 < bt) (eS : S = a + r * (1 + bt)) :
    r ^ 2 - S * r + a * r = (-bt) * r ^ 2 := by
  subst eS
  ring

end TwoIdentitiesForTheDecayRates
